import Mathlib

/-!
# Dishing of cobalt lines in oxide during a barrier polishing step

Cobalt lines in oxide are polished by a pad that acts as an elastic foundation and touches both materials. Each removal rate is proportional to the local pressure, and the mean pressure is constant. The dishing d is the oxide height minus the metal height; D0 is its initial value and sol its value at time t. At the mean pressure, unpatterned metal is removed at the rate a and oxide at the faster rate a + g. The metal covers the area fraction f, and L is the pad compression on a level surface, the mean pressure divided by the pad stiffness. The weighted removal rate is rts = (1 − f)·a + f·(a + g), the relaxation time is taus = L/rts, and the steady protrusion of the metal above the oxide is dps = L·g/rts.
-/

open Real

namespace DishingOfCobaltLinesInOxide

/-- At dishing d, the metal removal rate minus the oxide removal rate equals −(d + dps)/taus. -/
theorem removal_rate_difference_eq_relaxation_form (d a g L f rts dps taus : ℝ) (hd : 0 < d) (ha : 0 < a) (hg : 0 < g) (hL : 0 < L)
    (hf : 0 < f) (hne : rts ≠ 0) (hne1 : taus ≠ 0) (erts : rts = (1 - f) * a + f * (a + g))
    (edps : dps = L * g / rts) (etaus : taus = L / rts) :
    a * (1 - (1 - f) * d / L) - (a + g) * (1 + f * d / L) = (-(d + dps)) / taus := by
  subst etaus edps erts
  grind

/-- The time derivative of the dishing −dps + (D0 + dps)·exp(−t/taus) equals the metal removal rate minus the oxide removal rate at that dishing. -/
theorem exponential_dishing_satisfies_rate_equation (a g L D0 t f rts dps taus sol : ℝ) (ha : 0 < a) (hg : 0 < g) (hL : 0 < L) (hD0 : 0 < D0)
    (ht : 0 < t) (hf : 0 < f) (hne : rts ≠ 0) (hne1 : taus ≠ 0)
    (hne2 : (1 - f) * a + f * (a + g) ≠ 0) (hne3 : L / ((1 - f) * a + f * (a + g)) ≠ 0)
    (erts : rts = (1 - f) * a + f * (a + g)) (edps : dps = L * g / rts)
    (etaus : taus = L / rts) (esol : sol = (-dps) + (D0 + dps) * exp ((-t) / taus)) :
    deriv (fun t ↦ (-(L * g / ((1 - f) * a + f * (a + g)))) + (D0 + L * g / ((1 - f) * a + f * (a + g))) * exp ((-t) / (L / ((1 - f) * a + f * (a + g))))) t = a * (1 - (1 - f) * sol / L) - (a + g) * (1 + f * sol / L) := by
  subst esol etaus edps erts
  have hder : HasDerivAt (fun t ↦ (-(L * g / ((1 - f) * a + f * (a + g)))) + (D0 + L * g / ((1 - f) * a + f * (a + g))) * exp ((-t) / (L / ((1 - f) * a + f * (a + g))))) _ t :=
    (((hasDerivAt_id' _).fun_neg.div_const (L / ((1 - f) * a + f * (a + g)))).exp.const_mul (D0 + L * g / ((1 - f) * a + f * (a + g)))).const_add (-(L * g / ((1 - f) * a + f * (a + g))))
  rw [hder.deriv]
  field_simp
  ring

/-- At time zero, the exponential expression for the dishing equals the inherited dishing D0. -/
theorem exponential_dishing_initial_value (a g L D0 f : ℝ) (ha : 0 < a) (hg : 0 < g) (hL : 0 < L) (hD0 : 0 < D0) (hf : 0 < f)
    (hne : (1 - f) * a + f * (a + g) ≠ 0) (hne1 : L / ((1 - f) * a + f * (a + g)) ≠ 0) :
    (-(L * g / ((1 - f) * a + f * (a + g)))) + (D0 + L * g / ((1 - f) * a + f * (a + g))) * exp ((-0) / (L / ((1 - f) * a + f * (a + g)))) = D0 := by
  norm_num

/-- The metal protrusion at which the pressure on the oxide would reach zero, L/f, minus the steady protrusion dps equals L·a/(f·rts). -/
theorem oxide_contact_limit_sub_steady_protrusion (a g L f rts dps : ℝ) (ha : 0 < a) (hg : 0 < g) (hL : 0 < L) (hf : 0 < f) (hne : rts ≠ 0)
    (hne1 : f * rts ≠ 0) (erts : rts = (1 - f) * a + f * (a + g)) (edps : dps = L * g / rts) :
    L / f - dps = L * a / (f * rts) := by
  subst edps erts
  field_simp
  ring

/-- One plus the ratio of L/(1 − f), the dish depth at which the pressure on the metal reaches zero, to the steady protrusion dps equals the oxide removal rate a + g divided by (1 − f)·g. -/
theorem one_add_metal_contact_limit_div_steady_protrusion (a g L f rts dps : ℝ) (ha : 0 < a) (hg : 0 < g) (hL : 0 < L) (hf : 0 < f) (hne : rts ≠ 0)
    (hne1 : dps ≠ 0) (hne2 : 1 - f ≠ 0) (hne3 : (1 - f) * g ≠ 0)
    (erts : rts = (1 - f) * a + f * (a + g)) (edps : dps = L * g / rts) :
    1 + L / (1 - f) / dps = (a + g) / ((1 - f) * g) := by
  subst edps erts
  field_simp
  ring

end DishingOfCobaltLinesInOxide
